import Mathlib

/-!
# Variances of two observables that depend on two correlated parameters

Two observables e₁, e₂ depend on parameters p₁, p₂ with standard deviations σ₁, σ₂ and correlation coefficient ρ. Deviations propagate to first order, δeᵢ = Sᵢ₁δp₁ + Sᵢ₂δp₂, with nonzero sensitivities Sᵢⱼ. Define the sensitivity ratios a = S₂₁/S₁₁ and b = S₂₂/S₁₂, the scaled standard deviations x = |S₁₁|σ₁ and y = |S₁₂|σ₂, their ratio t = y/x, and the sign-adjusted correlation r = ρ sgn(S₁₁S₁₂). The variances of e₁ and e₂ are then

v₁ = x² + y² + 2rxy,
v₂ = a²x² + b²y² + 2abrxy.

These expressions are taken as premises, and the theorems are algebraic identities for their combinations. The symbol q denotes a trial value of the variance ratio v₂/v₁. The quantities a, b, x, y, t and q are taken to be positive, and r is any real number.
-/

open Real

namespace VariancesOfTwoObservablesThatDepend

/-- The combination v₂ − b²v₁ of the observable variances equals (a² − b²)x² plus the correlation term 2b(a − b)rxy. -/
theorem variance_combination_eliminating_y_squared (a b x y r : ℝ) (ha : 0 < a) (hb : 0 < b) (hx : 0 < x) (hy : 0 < y) :
    a ^ 2 * x ^ 2 + b ^ 2 * y ^ 2 + 2 * a * b * r * x * y - b ^ 2 * (x ^ 2 + y ^ 2 + 2 * r * x * y) = (a ^ 2 - b ^ 2) * x ^ 2 + 2 * b * (a - b) * r * x * y := by
  ring

/-- The combination a²v₁ − v₂ of the observable variances equals (a² − b²)y² plus the correlation term 2a(a − b)rxy. -/
theorem variance_combination_eliminating_x_squared (a b x y r : ℝ) (ha : 0 < a) (hb : 0 < b) (hx : 0 < x) (hy : 0 < y) :
    a ^ 2 * (x ^ 2 + y ^ 2 + 2 * r * x * y) - (a ^ 2 * x ^ 2 + b ^ 2 * y ^ 2 + 2 * a * b * r * x * y) = (a ^ 2 - b ^ 2) * y ^ 2 + 2 * a * (a - b) * r * x * y := by
  ring

/-- The residual (v₂ − qv₁)/x² for a trial variance ratio q, written in terms of t = y/x, equals (b² − q)t² + 2r(ab − q)t + (a² − q). -/
theorem variance_ratio_residual_as_quadratic_in_t (a b t q r : ℝ) (ha : 0 < a) (hb : 0 < b) (ht : 0 < t) (hq : 0 < q) :
    a ^ 2 + b ^ 2 * t ^ 2 + 2 * a * b * r * t - q * (1 + t ^ 2 + 2 * r * t) = (b ^ 2 - q) * t ^ 2 + 2 * r * (a * b - q) * t + (a ^ 2 - q) := by
  ring

end VariancesOfTwoObservablesThatDepend
